import Mathlib

/-!
# False pressure from electron-stimulated desorption in an ionisation gauge

In a hot-cathode ionisation gauge, electrons desorb atoms from the grid, some as ions. The display therefore shows the true pressure p plus a false pressure p_sat·θ, where θ is the grid coverage and p_sat the full-grid value. At constant pressure and emission current, dθ/dt = a(1−θ) − bθ, with time t and initial coverage th0. Here a = sF/N₀ is the adsorption rate per empty site (empty-grid sticking probability s, atom arrival flux F proportional to p, site density N₀), and b = Q_t·J is the desorption rate per atom (total cross section Q_t, electron flux J). With p_h the pressure at which a equals b, define x = p/p_h = a/b, y = 1+x and Gs = p_sat/p_h. The steady reading in units of p_h is x + Gs·x/(1+x); its logarithmic slope is β = d(ln reading)/d(ln x).
-/

open Real

namespace FalsePressureFromElectronStimulatedDesorption

/-- The coverage θ(t) = a/(a+b) + (th0 − a/(a+b))·exp(−(a+b)t) satisfies the adsorption–desorption balance dθ/dt = a(1−θ) − bθ for t > 0. -/
theorem relaxing_coverage_satisfies_balance (a b t th0 : ℝ) (ha : 0 < a) (hb : 0 < b) (ht : 0 < t) (hth0 : 0 < th0) :
    deriv (fun t ↦ a / (a + b) + (th0 - a / (a + b)) * exp ((-(a + b)) * t)) t = a * (1 - (a / (a + b) + (th0 - a / (a + b)) * exp ((-(a + b)) * t))) - b * (a / (a + b) + (th0 - a / (a + b)) * exp ((-(a + b)) * t)) := by
  have hder : HasDerivAt (fun t ↦ a / (a + b) + (th0 - a / (a + b)) * exp ((-(a + b)) * t)) _ t :=
    (((hasDerivAt_id' _).const_mul (-(a + b))).exp.const_mul (th0 - a / (a + b))).const_add (a / (a + b))
  rw [hder.deriv]
  field_simp
  ring

/-- At t = 0 the relaxing coverage equals th0. -/
theorem relaxing_coverage_initial_value (a b th0 : ℝ) (ha : 0 < a) (hb : 0 < b) (hth0 : 0 < th0) :
    a / (a + b) + (th0 - a / (a + b)) * exp ((-(a + b)) * 0) = th0 := by
  norm_num

/-- The derivative of the reduced steady reading x + Gs·x/(1+x) with respect to the reduced pressure x is 1 + Gs/(1+x)². -/
theorem steady_reading_derivative (x Gs : ℝ) (hx : 0 < x) (hGs : 0 < Gs) :
    deriv (fun x ↦ x + Gs * x / (1 + x)) x = 1 + Gs / (1 + x) ^ 2 := by
  have hder : HasDerivAt (fun x ↦ x + Gs * x / (1 + x)) _ x :=
    (hasDerivAt_id' _).fun_add (((hasDerivAt_id' _).const_mul Gs).fun_div ((hasDerivAt_id' _).const_add 1) (by positivity))
  rw [hder.deriv]
  ring

/-- The logarithmic slope of the steady reading, x times the derivative of its logarithm with respect to x, is ((1+x)² + Gs)/((1+x)(1+x+Gs)). -/
theorem steady_reading_log_slope (x Gs : ℝ) (hx : 0 < x) (hGs : 0 < Gs) :
    x * deriv (fun x ↦ log (x + Gs * x / (1 + x))) x = ((1 + x) ^ 2 + Gs) / ((1 + x) * (1 + x + Gs)) := by
  have hder : HasDerivAt (fun x ↦ log (x + Gs * x / (1 + x))) _ x :=
    ((hasDerivAt_id' _).fun_add (((hasDerivAt_id' _).const_mul Gs).fun_div ((hasDerivAt_id' _).const_add 1) (by positivity))).log (by positivity)
  rw [hder.deriv]
  field_simp
  ring

/-- The logarithmic slope β = (y² + Gs)/(y(y+Gs)) has the derivative dβ/dy = Gs(y² − 2y − Gs)/(y²(y+Gs)²). -/
theorem log_slope_derivative (y Gs : ℝ) (hy : 0 < y) (hGs : 0 < Gs) :
    deriv (fun y ↦ (y ^ 2 + Gs) / (y * (y + Gs))) y = Gs * (y ^ 2 - 2 * y - Gs) / (y ^ 2 * (y + Gs) ^ 2) := by
  have hder : HasDerivAt (fun y ↦ (y ^ 2 + Gs) / (y * (y + Gs))) _ y :=
    (((hasDerivAt_id' _).fun_pow 2).add_const Gs).fun_div ((hasDerivAt_id' _).fun_mul ((hasDerivAt_id' _).add_const Gs)) (by positivity)
  rw [hder.deriv]
  ring

/-- The coverage θ = 2x/(1 + 2x + √(1+4x)) satisfies x(1−θ)² = θ, the steady balance when a molecule needs two empty sites and sticks with probability s(1−θ)² instead of s(1−θ). -/
theorem two_site_coverage_satisfies_steady_balance (x : ℝ) (hx : 0 < x) :
    x * (1 - 2 * x / (1 + 2 * x + √(1 + 4 * x))) ^ 2 = 2 * x / (1 + 2 * x + √(1 + 4 * x)) := by
  grind

end FalsePressureFromElectronStimulatedDesorption
